import Mathlib

/-!
# Overflow rinse of wafers carrying a phosphoric acid film: one-cell and two-cell balances

Wafers carrying a phosphoric acid film (volume vs, concentration Cfs) are immersed at time t=0 in a bath of feed water (volume Ws, concentration Cis); the total volume is Vs=vs+Ws. Feed enters and the tank overflows at constant flow Qs. Concentration means total dissolved phosphorus. Volumes are additive, and no solute adsorbs, precipitates or evaporates.

In the one-cell model, film and bath mix instantly to concentration C0s and stay well mixed; Ss is the feed concentration of a trace ion absent from the film.

In the two-cell model, film and bath are each well mixed and exchange a flow Gs each way; feed and overflow connect to the bath. Their concentrations in excess of Cis, ua (film) and ub (bath), obey dua/dt = −aa·(ua−ub) and dub/dt = bb·(ua−ub)−qq·ub, with aa=Gs/vs, bb=Gs/Ws, qq=Qs/Ws. The decay rates are the roots of the characteristic polynomial p(λ) = λ²−(aa+bb+qq)·λ+aa·qq.
-/

open Real

namespace OverflowRinseOfWafersCarryingA

/-- The volume-weighted mean concentration of film and bath equals the feed concentration plus the film's excess Cfs − Cis multiplied by the film's volume fraction vs/(vs + Ws). -/
theorem mixed_concentration_eq_feed_plus_diluted_excess (vs Ws Cis Cfs : ℝ) (hvs : 0 < vs) (hWs : 0 < Ws) (hCis : 0 < Cis) (hCfs : 0 < Cfs) :
    (vs * Cfs + Ws * Cis) / (vs + Ws) = Cis + vs * (Cfs - Cis) / (vs + Ws) := by
  field_simp
  ring

/-- The concentration C(t) = Cis + (C0s − Cis)·exp(−Qs·t/Vs) satisfies the one-cell solute balance Vs·dC/dt = Qs·(Cis − C) for t > 0. -/
theorem exponential_rinse_satisfies_one_cell_balance (t Vs Qs Cis C0s : ℝ) (ht : 0 < t) (hVs : 0 < Vs) (hQs : 0 < Qs) (hCis : 0 < Cis)
    (hC0s : 0 < C0s) :
    Vs * deriv (fun t ↦ Cis + (C0s - Cis) * exp ((-Qs) * t / Vs)) t = Qs * (Cis - (Cis + (C0s - Cis) * exp ((-Qs) * t / Vs))) := by
  have hder : HasDerivAt (fun t ↦ Cis + (C0s - Cis) * exp ((-Qs) * t / Vs)) _ t :=
    ((((hasDerivAt_id' _).const_mul (-Qs)).div_const Vs).exp.const_mul (C0s - Cis)).const_add Cis
  rw [hder.deriv]
  field_simp
  ring

/-- The trace ion concentration S(t) = Ss·(1 − (vs/Vs)·exp(−Qs·t/Vs)) satisfies the one-cell balance Vs·dS/dt = Qs·(Ss − S) for t > 0. -/
theorem trace_ion_rise_satisfies_one_cell_balance (t Vs vs Qs Ss : ℝ) (ht : 0 < t) (hVs : 0 < Vs) (hvs : 0 < vs) (hQs : 0 < Qs)
    (hSs : 0 < Ss) :
    Vs * deriv (fun t ↦ Ss * (1 - vs / Vs * exp ((-Qs) * t / Vs))) t = Qs * (Ss - Ss * (1 - vs / Vs * exp ((-Qs) * t / Vs))) := by
  have hder : HasDerivAt (fun t ↦ Ss * (1 - vs / Vs * exp ((-Qs) * t / Vs))) _ t :=
    (((((hasDerivAt_id' _).const_mul (-Qs)).div_const Vs).exp.const_mul (vs / Vs)).const_sub 1).const_mul Ss
  rw [hder.deriv]
  field_simp
  ring

/-- At the film's exchange rate λ = aa, the characteristic polynomial of the two-cell model takes the value −aa·bb. -/
theorem characteristic_polynomial_at_film_exchange_rate (aa bb qq : ℝ) (haa : 0 < aa) (hbb : 0 < bb) (hqq : 0 < qq) :
    aa ^ 2 - (aa + bb + qq) * aa + aa * qq = (-aa) * bb := by
  ring

/-- The combination aa·qq/(aa + bb) of the two-cell rates, written in flows and volumes, equals the one-cell decay rate Qs/(vs + Ws). -/
theorem two_cell_rate_combination_eq_one_cell_rate (vs Ws Qs Gs : ℝ) (hvs : 0 < vs) (hWs : 0 < Ws) (hQs : 0 < Qs) (hGs : 0 < Gs) :
    Gs / vs * (Qs / Ws) / (Gs / vs + Gs / Ws) = Qs / (vs + Ws) := by
  field_simp
  ring

/-- The ratio bb/(aa + bb) of the exchange rates, written in flows and volumes, equals the film's volume fraction vs/(vs + Ws). -/
theorem exchange_rate_ratio_eq_film_volume_fraction (vs Ws Gs : ℝ) (hvs : 0 < vs) (hWs : 0 < Ws) (hGs : 0 < Gs) :
    Gs / Ws / (Gs / vs + Gs / Ws) = vs / (vs + Ws) := by
  field_simp
  ring

/-- At the sum of the exchange rates, λ = aa + bb, the characteristic polynomial of the two-cell model takes the value −bb·qq. -/
theorem characteristic_polynomial_at_sum_of_exchange_rates (aa bb qq : ℝ) (haa : 0 < aa) (hbb : 0 < bb) (hqq : 0 < qq) :
    (aa + bb) ^ 2 - (aa + bb + qq) * (aa + bb) + aa * qq = (-bb) * qq := by
  ring

/-- In the volume-weighted mean of the right-hand sides of the two-cell equations for ua and ub, the exchange terms cancel, leaving the overflow term −Qs·ub/(vs + Ws). -/
theorem exchange_cancels_in_mean_excess_rate (vs Ws Qs Gs ua ub : ℝ) (hvs : 0 < vs) (hWs : 0 < Ws) (hQs : 0 < Qs) (hGs : 0 < Gs)
    (hua : 0 < ua) (hub : 0 < ub) :
    (vs * ((-(Gs / vs)) * (ua - ub)) + Ws * (Gs / Ws * (ua - ub) - Qs / Ws * ub)) / (vs + Ws) = (-Qs) * ub / (vs + Ws) := by
  field_simp
  ring

end OverflowRinseOfWafersCarryingA
